import Mathlib

/-!
# Lucky-drift ionisation: carrier flux and threshold probability

A carrier of charge magnitude e starts with zero kinetic energy in a strong uniform field F. It moves ballistically until its first collision, then drifts until it either relaxes, which ends the trial, or reaches the ionisation threshold energy E_T. The band is parabolic, the mean free path λ is constant, and relaxation is a single random event with constant energy relaxation length λ_E along the drift.

The variable s is the distance travelled along the force divided by λ, and k = λ/λ_E. The threshold lies at s = x, where x = E_T/(eFλ). The mean energy lost per collision is r·E_T, so that k = 2rx. Psym is the probability of reaching threshold, written as the ballistic contribution exp(−x) plus the contribution of carriers that collide first and then drift. Fluxes are relative to the injected flux.
-/

open Real

namespace LuckyDriftIonisationCarrierFluxAnd

/-- The total flux of ballistic and drifting carriers, (exp(−ks) − k·exp(−s))/(1 − k) with k ≠ 1, has zero slope at the injection point s = 0. -/
theorem total_flux_slope_zero_at_injection (k : ℝ) (hk : 0 < k) (hne : 1 - k ≠ 0) :
    deriv (fun s ↦ (exp ((-k) * s) - k * exp (-s)) / (1 - k)) 0 = 0 := by
  have hder : HasDerivAt (fun s ↦ (exp ((-k) * s) - k * exp (-s)) / (1 - k)) _ 0 :=
    (((hasDerivAt_id' _).const_mul (-k)).exp.fun_sub ((hasDerivAt_id' _).fun_neg.exp.const_mul k)).div_const (1 - k)
  rw [hder.deriv]
  ring

/-- For 2rx ≠ 1, the expression for the total flux at threshold equals the probability Psym, the sum of the ballistic and drift contributions. -/
theorem threshold_flux_eq_sum_of_histories (x r Psym : ℝ) (hx : 0 < x) (hr : 0 < r) (hne : 1 - 2 * r * x ≠ 0)
    (ePsym : Psym = exp (-x) + (exp ((-2) * r * x ^ 2) - exp (-x)) / (1 - 2 * r * x)) :
    (exp ((-(2 * r * x)) * x) - 2 * r * x * exp (-x)) / (1 - 2 * r * x) = Psym := by
  subst ePsym
  field_simp
  ring

end LuckyDriftIonisationCarrierFluxAnd
